import Mathlib

/-!
# Equilibrium yield of a divalent metal chelate from its oxide

A solid oxide MO reacts with a gaseous chelating acid HL in a closed volume: MO(s) + 2 HL(g) = ML₂(g) + H₂O(g). The gases are ideal, temperature and gas volume are fixed, and no other reaction runs. The charge is pure HL, and some pure oxide remains at equilibrium. All other species stay gaseous, except where condensation of ML₂ is considered.

P0 is the pressure of HL before the reaction. kap is the dimensionless equilibrium constant K of the reaction as written, and r is its positive square root √K. The equilibrium pressure of ML₂ is P0·r/(1 + 2r), and the fraction of the ligand bound in it is 2r/(1 + 2r).
-/

open Real

namespace EquilibriumYieldOfADivalentMetal

/-- With the complex and water both at the pressure P0·r/(1 + 2r) and the remaining HL at P0 minus twice this value, the reaction quotient equals r², the equilibrium constant. -/
theorem complex_pressure_satisfies_mass_action (P0 r : ℝ) (hP0 : 0 < P0) (hr : 0 < r) (hne : (P0 - 2 * P0 * r / (1 + 2 * r)) ^ 2 ≠ 0) :
    (P0 * r / (1 + 2 * r)) ^ 2 / (P0 - 2 * P0 * r / (1 + 2 * r)) ^ 2 = r ^ 2 := by
  field_simp
  ring

/-- The derivative of ln(1 + 2r) with respect to r, multiplied by r, equals the bound fraction of the ligand. Here ln(1 + 2r) is the large-system limit, per initial HL molecule, of the logarithm of the summed statistical weights of all extents of reaction, relative to the unreacted state. -/
theorem ligand_fraction_eq_log_derivative_of_weight_sum (r : ℝ) (hr : 0 < r) :
    r * deriv (fun r ↦ log (1 + 2 * r)) r = 2 * r / (1 + 2 * r) := by
  have hder : HasDerivAt (fun r ↦ log (1 + 2 * r)) _ r :=
    (((hasDerivAt_id' _).const_mul 2).const_add 1).log (by positivity)
  rw [hder.deriv]
  ring

/-- The derivative of the logarithm of the bound ligand fraction with respect to ln K is 1/(2(1 + 2√K)). -/
theorem sensitivity_of_ligand_fraction_to_equilibrium_constant (kap : ℝ) (hkap : 0 < kap) :
    kap * deriv (fun kap ↦ log (2 * √kap / (1 + 2 * √kap))) kap = 1 / (2 * (1 + 2 * √kap)) := by
  have hder : HasDerivAt (fun kap ↦ log (2 * √kap / (1 + 2 * √kap))) _ kap :=
    ((((hasDerivAt_id' _).sqrt (by positivity)).const_mul 2).fun_div ((((hasDerivAt_id' _).sqrt (by positivity)).const_mul 2).const_add 1) (by positivity)).log (by positivity)
  rw [hder.deriv]
  field_simp
  rw [Real.sq_sqrt (by positivity)]
  ring

/-- When P0 is 2 + 1/r times the saturation pressure of the complex, the bound ligand fraction f of the all-gas equilibrium also satisfies the equilibrium condition with condensed complex, f/(1 − f)² = 2K·P0/p_sat, where p_sat is that saturation pressure. -/
theorem gas_phase_fraction_satisfies_condensation_equilibrium_at_onset (r : ℝ) (hr : 0 < r) (hne : (1 - 2 * r / (1 + 2 * r)) ^ 2 ≠ 0) :
    2 * r / (1 + 2 * r) / (1 - 2 * r / (1 + 2 * r)) ^ 2 = 2 * r ^ 2 * (2 + 1 / r) := by
  field_simp
  ring

end EquilibriumYieldOfADivalentMetal
